import Mathlib

/-!
# The reciprocal term omitted by the Wolf sum in the CsCl structure

CsCl is modelled by point charges ±e in a cubic cell of side a and volume V = a³, with nearest-neighbour distance d. The energy per ion pair is −e²M/(4πε₀d), defining the Madelung constant M. Wolf's method, with damping κ, drops Ewald's reciprocal sum, which adds to its error in M the amount

δ = d(2π/V) Σ |S(G)|² exp(−G²/(4κ²))/G².

The sum runs over nonzero reciprocal lattice vectors, with G² = 4π²m/a². The squared charge structure factor |S(G)|² is taken as 4 for odd m and zero otherwise.

In the theorems, x is κa, dd is d/a = √3/2, and m is G²a²/(4π²), treated as a positive real number. del1 is δ₁ = (6√3/π) exp(−π²/x²), the contribution to δ of the six vectors with m = 1. The derivative is with respect to x.
-/

open Real

namespace TheReciprocalTermOmittedByThe

/-- For x > 0, m > 0 and d/a = √3/2, the contribution to δ of one reciprocal lattice vector with |S(G)|² = 4 and G²a² = 4π²m simplifies to (√3/π) exp(−π²m/x²)/m. -/
theorem omitted_reciprocal_term_closed_form (x m dd : ℝ) (hx : 0 < x) (hm : 0 < m) (edd : dd = √3 / 2) :
    dd * 2 * π * 4 * exp ((-4) * π ^ 2 * m / (4 * x ^ 2)) / (4 * π ^ 2 * m) = √3 / π * exp ((-π ^ 2) * m / x ^ 2) / m := by
  subst edd
  field_simp

/-- For x = κa > 0, the logarithmic derivative (x/δ₁)·dδ₁/dx of δ₁ = (6√3/π) exp(−π²/x²) equals 2π²/x². -/
theorem leading_omitted_term_log_derivative (x del1 : ℝ) (hx : 0 < x) (edel1 : del1 = 6 * √3 / π * exp ((-π ^ 2) / x ^ 2)) :
    x * deriv (fun x ↦ 6 * √3 / π * exp ((-π ^ 2) / x ^ 2)) x / del1 = 2 * π ^ 2 / x ^ 2 := by
  subst edel1
  have hder : HasDerivAt (fun x ↦ 6 * √3 / π * exp ((-π ^ 2) / x ^ 2)) _ x :=
    ((hasDerivAt_const _ (-π ^ 2)).fun_div ((hasDerivAt_id' _).fun_pow 2) (by positivity)).exp.const_mul (6 * √3 / π)
  rw [hder.deriv]
  field_simp
  ring

end TheReciprocalTermOmittedByThe
